import Mathlib

/-!
# Activation energy for a step-threshold reactive cross section

In a dilute gas, two species with Maxwell velocity distributions at temperature T collide as hard spheres. They react whenever their relative kinetic energy is at least E₀ > 0. Neither E₀ nor the collision distance d depends on T.

The masses are m1 and m2. Along one Cartesian axis, Vc is the centre-of-mass velocity and v is the velocity of particle 1 minus that of particle 2. The reduced mass is m1·m2/(m1 + m2).

The reduced threshold is x = E₀/(k_B T), with k_B Boltzmann's constant. Removing the centre-of-mass motion and averaging gives the rate constant k = πd²⟨v⟩(1 + x)e⁻ˣ, where the mean relative speed ⟨v⟩ is proportional to √T. The activation energy Eₐ = k_B T² d(ln k)/dT then satisfies Eₐ/(k_B T) = x + 1/2 − x/(1 + x), which is taken as given here.
-/

open Real

namespace ActivationEnergyForAStepThreshold

/-- For positive masses and positive velocity components Vc and v, twice the pair's kinetic energy along one axis equals the total mass times Vc² plus the reduced mass times v². -/
theorem kinetic_energy_splits_into_centre_of_mass_and_relative_parts (m1 m2 Vc v : ℝ) (hm1 : 0 < m1) (hm2 : 0 < m2) (hVc : 0 < Vc) (hv : 0 < v) :
    m1 * (Vc + m2 * v / (m1 + m2)) ^ 2 + m2 * (Vc - m1 * v / (m1 + m2)) ^ 2 = (m1 + m2) * Vc ^ 2 + m1 * m2 / (m1 + m2) * v ^ 2 := by
  field_simp
  ring

/-- For x > 0, the activation energy in units of k_B T, x + 1/2 − x/(1 + x), equals x − 1/2 plus the remainder 1/(1 + x). -/
theorem activation_energy_eq_threshold_minus_half_plus_remainder (x : ℝ) (hx : 0 < x) :
    x + 1 / 2 - x / (1 + x) = x - 1 / 2 + 1 / (1 + x) := by
  field_simp
  ring

/-- For x > 0, the activation energy in units of k_B T, x + 1/2 − x/(1 + x), equals the reduced threshold x plus the offset (1 − x)/(2(1 + x)). -/
theorem activation_energy_eq_threshold_plus_offset (x : ℝ) (hx : 0 < x) :
    x + 1 / 2 - x / (1 + x) = x + (1 - x) / (2 * (1 + x)) := by
  field_simp
  ring

end ActivationEnergyForAStepThreshold
